import Mathlib

/-!
# Steady coverage and atom loss on a surface under a flux of atoms

Gas atoms arrive independently at a surface, each meeting one site that holds at most one atom. An arriving atom sticks at an empty site with probability s. At an occupied site it abstracts the adsorbed atom with probability p, and the pair leaves as a molecule. Otherwise it returns to the gas. The loss probability is the fraction of arriving atoms that do not return as atoms.

D is the mean number of arrivals per site since the start, th the occupied fraction of sites (coverage), t0 its initial and ths its steady value. If adsorbed atoms also desorb singly, kap is the desorption rate per adsorbed atom divided by the arrival rate per site, and thk the steady coverage. For two kinds of sites, with probabilities s1, p1 and s2, p2, w is the fraction of arrivals at the first kind; sb and pb are the mean probabilities.
-/

open Real

namespace SteadyCoverageAndAtomLossOn

/-- The coverage th = ths + (t0 − ths)·exp(−(s + p)·D) has the derivative s·(1 − th) − p·th with respect to D, which is the gain by sticking minus the loss by abstraction. -/
theorem coverage_satisfies_rate_equation (s p D t0 ths th : ℝ) (hs : 0 < s) (hp : 0 < p) (hD : 0 < D) (ht0 : 0 < t0)
    (eths : ths = s / (s + p)) (eth : th = ths + (t0 - ths) * exp ((-(s + p)) * D)) :
    deriv (fun D ↦ s / (s + p) + (t0 - s / (s + p)) * exp ((-(s + p)) * D)) D = s * (1 - th) - p * th := by
  subst eth eths
  have hder : HasDerivAt (fun D ↦ s / (s + p) + (t0 - s / (s + p)) * exp ((-(s + p)) * D)) _ D :=
    (((hasDerivAt_id' _).const_mul (-(s + p))).exp.const_mul (t0 - s / (s + p))).const_add (s / (s + p))
  rw [hder.deriv]
  field_simp
  ring

/-- At D = 0 the exponential expression for the coverage equals the initial coverage t0. -/
theorem coverage_at_zero_dose (s p t0 : ℝ) (hs : 0 < s) (hp : 0 < p) (ht0 : 0 < t0) :
    s / (s + p) + (t0 - s / (s + p)) * exp ((-(s + p)) * 0) = t0 := by
  norm_num

/-- At the steady coverage s/(s + p), the probabilities that an arriving atom is lost by sticking and by abstraction add up to 2·s·p/(s + p). -/
theorem loss_probability_at_steady_coverage (s p ths : ℝ) (hs : 0 < s) (hp : 0 < p) (eths : ths = s / (s + p)) :
    s * (1 - ths) + p * ths = 2 * s * p / (s + p) := by
  subst eths
  field_simp
  ring

/-- The harmonic mean of the sticking probability s and the abstraction probability p equals the steady loss probability 2·s·p/(s + p). -/
theorem steady_loss_eq_harmonic_mean (s p : ℝ) (hs : 0 < s) (hp : 0 < p) :
    2 / (1 / s + 1 / p) = 2 * s * p / (s + p) := by
  field_simp
  ring

/-- With γ = 2·s·p/(s + p) as the steady loss probability, the expression p·γ/(2·p − γ) gives back the sticking probability s, provided that its denominator is not zero. -/
theorem sticking_probability_from_steady_loss (s p : ℝ) (hs : 0 < s) (hp : 0 < p) (hne : 2 * p - 2 * s * p / (s + p) ≠ 0) :
    p * (2 * s * p / (s + p)) / (2 * p - 2 * s * p / (s + p)) = s := by
  grind

/-- At the coverage thk = s/(s + p + kap), the gain by sticking equals the combined loss by abstraction and desorption, each counted per arriving atom. -/
theorem steady_balance_with_desorption (s p kap thk : ℝ) (hs : 0 < s) (hp : 0 < p) (hkap : 0 < kap)
    (ethk : thk = s / (s + p + kap)) :
    s * (1 - thk) = (p + kap) * thk := by
  subst ethk
  field_simp
  ring

/-- At the coverage thk = s/(s + p + kap), sticking plus abstraction minus desorption, each per arriving atom, gives the net loss probability 2·s·p/(s + p + kap). -/
theorem net_loss_probability_with_desorption (s p kap thk : ℝ) (hs : 0 < s) (hp : 0 < p) (hkap : 0 < kap)
    (ethk : thk = s / (s + p + kap)) :
    s * (1 - thk) + p * thk - kap * thk = 2 * s * p / (s + p + kap) := by
  subst ethk
  field_simp
  ring

/-- For two kinds of sites, the steady loss formula with the mean probabilities sb and pb, minus the mean of the two separate steady losses, equals 2·w·(1 − w)·(s1·p2 − s2·p1)² divided by (s1 + p1)·(s2 + p2)·(sb + pb). -/
theorem loss_from_mean_probabilities_sub_mean_loss (s1 p1 s2 p2 w pb sb : ℝ) (hs1 : 0 < s1) (hp1 : 0 < p1) (hs2 : 0 < s2) (hp2 : 0 < p2)
    (hw : 0 < w) (hne : sb + pb ≠ 0) (hne1 : (s1 + p1) * (s2 + p2) * (sb + pb) ≠ 0)
    (epb : pb = w * p1 + (1 - w) * p2) (esb : sb = w * s1 + (1 - w) * s2) :
    2 * sb * pb / (sb + pb) - w * 2 * s1 * p1 / (s1 + p1) - (1 - w) * 2 * s2 * p2 / (s2 + p2) = 2 * w * (1 - w) * (s1 * p2 - s2 * p1) ^ 2 / ((s1 + p1) * (s2 + p2) * (sb + pb)) := by
  subst esb epb
  field_simp
  ring

end SteadyCoverageAndAtomLossOn
